import Mathlib

/-!
# Selectivity decay in atomic layer deposition with a pure nucleation delay

Two independent, initially bare areas receive the same x cycles of atomic layer deposition. Each cycle in which an area grows adds the same thickness gg. The growth area grows from the first cycle on. The non-growth area takes up nothing for y cycles (the nucleation delay) and then grows in every cycle. For x ≥ y the thicknesses are h_G = gg·x and h_N = gg·(x − y), with x made real by linear interpolation. The selectivity S = (h_G − h_N)/(h_G + h_N) is 1 during the delay and follows the post-delay branch y/(2x − y) afterwards. The symbol s is a target selectivity. In y/(2u − y), u is the cycle number. In S = (1 − u)/(1 + u), u is the thickness ratio h_N/h_G.
-/

open Real

namespace SelectivityDecayInAtomicLayerDeposition

/-- The selectivity formed from the thicknesses gg·x and gg·(x − y) equals y/(2x − y), independent of the growth per cycle gg. -/
theorem selectivity_after_delay (x y gg : ℝ) (hx : 0 < x) (hy : 0 < y) (hgg : 0 < gg) (hne : gg * x + gg * (x - y) ≠ 0)
    (hne1 : 2 * x - y ≠ 0) :
    (gg * x - gg * (x - y)) / (gg * x + gg * (x - y)) = y / (2 * x - y) := by
  field_simp
  ring

/-- The derivative of the post-delay selectivity y/(2x − y) with respect to the cycle number x is −2y/(2x − y)². -/
theorem post_delay_selectivity_slope (x y : ℝ) (hx : 0 < x) (hy : 0 < y) (hne : 2 * x - y ≠ 0) (hne1 : (2 * x - y) ^ 2 ≠ 0) :
    deriv (fun x ↦ y / (2 * x - y)) x = (-2) * y / (2 * x - y) ^ 2 := by
  have hder : HasDerivAt (fun x ↦ y / (2 * x - y)) _ x :=
    (hasDerivAt_const _ y).fun_div (((hasDerivAt_id' _).const_mul 2).sub_const y) hne
  rw [hder.deriv]
  ring

/-- The derivative of the post-delay selectivity S = y/(2x − y) with respect to the cycle number x equals −2S²/y. -/
theorem post_delay_slope_in_terms_of_selectivity (x y : ℝ) (hx : 0 < x) (hy : 0 < y) (hne : 2 * x - y ≠ 0) :
    deriv (fun x ↦ y / (2 * x - y)) x = (-2) * (y / (2 * x - y)) ^ 2 / y := by
  have hder : HasDerivAt (fun x ↦ y / (2 * x - y)) _ x :=
    (hasDerivAt_const _ y).fun_div (((hasDerivAt_id' _).const_mul 2).sub_const y) hne
  rw [hder.deriv]
  field_simp
  ring

/-- At the end of the delay, u = y, the derivative of the post-delay branch y/(2u − y) with respect to the cycle number u is −2/y. -/
theorem post_delay_slope_at_end_of_delay (y : ℝ) (hy : 0 < y) (hne : 2 * y - y ≠ 0) :
    deriv (fun u ↦ y / (2 * u - y)) y = (-2) / y := by
  have hder : HasDerivAt (fun u ↦ y / (2 * u - y)) _ y :=
    (hasDerivAt_const _ y).fun_div (((hasDerivAt_id' _).const_mul 2).sub_const y) (by positivity)
  rw [hder.deriv]
  field_simp
  ring

/-- At the cycle number y(1 + s)/(2s), the post-delay branch of the selectivity equals the target s. -/
theorem selectivity_equals_target_at_crossing (y s : ℝ) (hy : 0 < y) (hs : 0 < s) (hne : 2 * (y * (1 + s) / (2 * s)) - y ≠ 0) :
    y / (2 * (y * (1 + s) / (2 * s)) - y) = s := by
  field_simp
  ring

/-- The cycle number y(1 + s)/(2s) at which the target is crossed, minus the delay y, equals y(1 − s)/(2s). -/
theorem cycles_from_end_of_delay_to_crossing (y s : ℝ) (hy : 0 < y) (hs : 0 < s) :
    y * (1 + s) / (2 * s) - y = y * (1 - s) / (2 * s) := by
  field_simp
  ring

/-- The thicknesses at the crossing of the target, gg·y(1 + s)/(2s) on the growth area and gg·y(1 − s)/(2s) on the non-growth area, differ by gg·y, the thickness grown during the delay. -/
theorem thickness_difference_at_crossing (y gg s : ℝ) (hy : 0 < y) (hgg : 0 < gg) (hs : 0 < s) :
    gg * y * (1 + s) / (2 * s) - gg * y * (1 - s) / (2 * s) = gg * y := by
  field_simp
  ring

/-- After 3y/2 cycles, one and a half times the delay, the selectivity is 1/2. -/
theorem selectivity_one_half_at_three_halves_delay (y : ℝ) (hy : 0 < y) (hne : 2 * (3 * y / 2) - y ≠ 0) :
    y / (2 * (3 * y / 2) - y) = 1 / 2 := by
  field_simp
  ring

/-- After 2y cycles, twice the delay, the selectivity is 1/3. -/
theorem selectivity_one_third_at_twice_delay (y : ℝ) (hy : 0 < y) (hne : 2 * (2 * y) - y ≠ 0) :
    y / (2 * (2 * y) - y) = 1 / 3 := by
  field_simp
  ring

/-- The reciprocal of the post-delay selectivity equals 2x/y − 1, a straight line in the cycle number x with slope 2/y and intercept −1. -/
theorem inverse_selectivity_linear_in_cycle_number (x y : ℝ) (hx : 0 < x) (hy : 0 < y) (hne : y / (2 * x - y) ≠ 0) (hne1 : 2 * x - y ≠ 0) :
    1 / (y / (2 * x - y)) = 2 * x / y - 1 := by
  field_simp

/-- With the post-delay selectivity S = y/(2x − y) after x cycles, the expression 2xS/(1 + S) equals the delay y. -/
theorem delay_recovered_from_selectivity (x y : ℝ) (hx : 0 < x) (hy : 0 < y) (hne : 1 + y / (2 * x - y) ≠ 0)
    (hne1 : 2 * x - y ≠ 0) :
    2 * x * (y / (2 * x - y)) / (1 + y / (2 * x - y)) = y := by
  field_simp
  ring

/-- For a positive thickness ratio u = h_N/h_G, the derivative of the selectivity (1 − u)/(1 + u) with respect to u is −2/(1 + u)². -/
theorem selectivity_slope_in_thickness_ratio (u : ℝ) (hu : 0 < u) :
    deriv (fun u ↦ (1 - u) / (1 + u)) u = (-2) / (1 + u) ^ 2 := by
  have hder : HasDerivAt (fun u ↦ (1 - u) / (1 + u)) _ u :=
    ((hasDerivAt_id' _).const_sub 1).fun_div ((hasDerivAt_id' _).const_add 1) (by positivity)
  rw [hder.deriv]
  ring

end SelectivityDecayInAtomicLayerDeposition
